import Mathlib

/-!
# Reaction Gibbs energies of Si₃N₄, Si₂N₂O and SiO₂

Silicon nitride Si₃N₄, silicon oxynitride Si₂N₂O and silica SiO₂ are taken as pure solids of fixed composition. They are linked by the solid-state reaction Si₃N₄ + SiO₂ → 2 Si₂N₂O and by two oxidation reactions:
2 Si₃N₄ + 3/2 O₂ → 3 Si₂N₂O + N₂ (nitride to oxynitride),
Si₂N₂O + 3/2 O₂ → 2 SiO₂ + N₂ (oxynitride to oxide).

In solid_reaction_gibbs_energy_zero_of_shared_potentials, mS, mN and mO are the chemical potentials of Si, N and O atoms, and each solid's molar Gibbs energy is the sum of the potentials of its atoms.

In oxidation_gibbs_energy_difference, GN, GX and GO are the molar Gibbs energies of Si₃N₄, Si₂N₂O and SiO₂, while mN and mO are the chemical potentials of the molecules N₂ and O₂, the same in both oxidation reactions.
-/

open Real

namespace ReactionGibbsEnergiesOfSiN

/-- If the molar Gibbs energies of the three solids are made up from the same chemical potentials of Si, N and O, the Gibbs energy of the reaction Si₃N₄ + SiO₂ → 2 Si₂N₂O is zero. -/
theorem solid_reaction_gibbs_energy_zero_of_shared_potentials (mN mO mS : ℝ) :
    2 * (2 * mS + 2 * mN + mO) - (3 * mS + 4 * mN) - (mS + 2 * mO) = 0 := by
  ring

/-- The Gibbs energy of reaction for oxynitride to oxide minus that for nitride to oxynitride equals −2 times the Gibbs energy of reaction of Si₃N₄ + SiO₂ → 2 Si₂N₂O, whatever the chemical potentials of N₂ and O₂. -/
theorem oxidation_gibbs_energy_difference (GN GX GO mN mO : ℝ) :
    2 * GO + mN - GX - 3 * mO / 2 - (3 * GX + mN - 2 * GN - 3 * mO / 2) = (-2) * (2 * GX - GN - GO) := by
  ring

end ReactionGibbsEnergiesOfSiN
